import Mathlib

/-!
# Zero-crossing temperature and thermal deformation of a nonuniformly heated mirror

A mirror is modelled as free, independent columns of equal starting length, each at one temperature T. Their expansion coefficient is linear in temperature and vanishes at the zero-crossing temperature z. Up to a constant common to all columns, the height of a column is proportional to (T − z)².

In the three-temperature case, t1, t2 and t3 cover 1/2, 1/3 and 1/6 of the face. Mx is the mean temperature over the face, Vg the variance of (T − z)² over the face, and k2, k3, k4 are the second, third and fourth central moments of temperature.

In the two-temperature case, temperature is measured from the colder value in units of the difference, so the two values are 0 and 1. The hotter one covers the fraction f of the face, so f is also the mean temperature. The second, third and fourth central moments are b2, b3, b4.
-/

open Real

namespace ZeroCrossingTemperatureAndThermalDeformation

/-- For a face with three temperatures on 1/2, 1/3 and 1/6 of its area, the variance of (T − z)² is a quadratic polynomial in the signed difference z − Mx, zero crossing minus mean temperature. Its constant term is k4 − k2², its linear coefficient −4·k3 and its quadratic coefficient 4·k2. -/
theorem three_temperature_variance_eq_central_moments (t1 t2 t3 z Mx Vg k2 k3 k4 : ℝ) (ht1 : 0 < t1) (ht2 : 0 < t2) (ht3 : 0 < t3) (hz : 0 < z)
    (eMx : Mx = t1 / 2 + t2 / 3 + t3 / 6)
    (eVg : Vg = (t1 - z) ^ 4 / 2 + (t2 - z) ^ 4 / 3 + (t3 - z) ^ 4 / 6 - ((t1 - z) ^ 2 / 2 + (t2 - z) ^ 2 / 3 + (t3 - z) ^ 2 / 6) ^ 2)
    (ek2 : k2 = (t1 - Mx) ^ 2 / 2 + (t2 - Mx) ^ 2 / 3 + (t3 - Mx) ^ 2 / 6)
    (ek3 : k3 = (t1 - Mx) ^ 3 / 2 + (t2 - Mx) ^ 3 / 3 + (t3 - Mx) ^ 3 / 6)
    (ek4 : k4 = (t1 - Mx) ^ 4 / 2 + (t2 - Mx) ^ 4 / 3 + (t3 - Mx) ^ 4 / 6) :
    Vg = k4 - k2 ^ 2 - 4 * k3 * (z - Mx) + 4 * k2 * (z - Mx) ^ 2 := by
  subst ek4 ek3 ek2 eVg eMx
  ring

/-- For a face with two temperatures and nonzero temperature variance b2, the fourth central moment of temperature equals the square of the second plus the square of the third divided by the second. -/
theorem two_temperature_fourth_moment_eq (f b2 b3 b4 : ℝ) (hf : 0 < f) (hne : b2 ≠ 0)
    (eb2 : b2 = f * (1 - f) ^ 2 + (1 - f) * f ^ 2)
    (eb3 : b3 = f * (1 - f) ^ 3 - (1 - f) * f ^ 3)
    (eb4 : b4 = f * (1 - f) ^ 4 + (1 - f) * f ^ 4) :
    b4 = b2 ^ 2 + b3 ^ 2 / b2 := by
  subst eb4 eb3 eb2
  field_simp
  ring

/-- For a face with two temperatures and nonzero temperature variance b2, the mean temperature plus the third central moment divided by twice the second is the midpoint of the two temperatures, whatever fraction of the face the hotter one covers. -/
theorem two_temperature_mean_add_moment_ratio_eq_midpoint (f b2 b3 : ℝ) (hf : 0 < f) (hne : 2 * b2 ≠ 0)
    (eb2 : b2 = f * (1 - f) ^ 2 + (1 - f) * f ^ 2)
    (eb3 : b3 = f * (1 - f) ^ 3 - (1 - f) * f ^ 3) :
    f + b3 / (2 * b2) = 1 / 2 := by
  subst eb3 eb2
  grind

end ZeroCrossingTemperatureAndThermalDeformation
